import Mathlib

/-!
# Electrothermal balance of a self-heated metal line

A metal line at uniform temperature is heated by its own current and loses all this heat to a chip at fixed temperature through a constant thermal resistance B0. At a temperature rise u above the chip its electrical resistance is A0·(1 + a·u), so A0 is the resistance at zero rise and a > 0 the temperature coefficient.

At constant current J the steady rise is uI, and lam = a·J²·A0·B0, so that a·uI = lam/(1 − lam). The rise at time t after switch-on is ut, and p is B0 times the constant heat capacity of the line.

At constant voltage V, rV is the steady resistance divided by A0, and w = a·B0·V²/A0.
-/

open Real

namespace ElectrothermalBalanceOfASelfHeated

/-- At constant current, the rise uI = J²·A0·B0/(1 − a·J²·A0·B0) equals the thermal resistance times the Joule power at that rise. -/
theorem steady_rise_satisfies_constant_current_balance (a A0 B0 J uI : ℝ) (ha : 0 < a) (hA0 : 0 < A0) (hB0 : 0 < B0) (hJ : 0 < J)
    (hne : 1 - a * J ^ 2 * A0 * B0 ≠ 0)
    (euI : uI = J ^ 2 * A0 * B0 / (1 - a * J ^ 2 * A0 * B0)) :
    B0 * J ^ 2 * A0 * (1 + a * uI) = uI := by
  subst euI
  grind

/-- For lam ≠ 1, the exponential formula for the rise u(t) at constant current satisfies the heat balance p·du/dt = lam/a + (lam − 1)·u. -/
theorem transient_rise_satisfies_heat_balance (a lam t p ut : ℝ) (ha : 0 < a) (hlam : 0 < lam) (ht : 0 < t) (hp : 0 < p)
    (hne : lam - 1 ≠ 0) (eut : ut = lam / a * (exp ((lam - 1) * t / p) - 1) / (lam - 1)) :
    p * deriv (fun t ↦ lam / a * (exp ((lam - 1) * t / p) - 1) / (lam - 1)) t = lam / a + (lam - 1) * ut := by
  subst eut
  have hder : HasDerivAt (fun t ↦ lam / a * (exp ((lam - 1) * t / p) - 1) / (lam - 1)) _ t :=
    (((((hasDerivAt_id' _).const_mul (lam - 1)).div_const p).exp.sub_const 1).const_mul (lam / a)).div_const (lam - 1)
  rw [hder.deriv]
  field_simp
  ring

/-- At constant voltage, the resistance ratio rV = (1 + √(1 + 4·w))/2 satisfies the steady balance rV·(rV − 1) = w. -/
theorem resistance_ratio_satisfies_constant_voltage_balance (w rV : ℝ) (hw : 0 < w) (erV : rV = (1 + √(1 + 4 * w)) / 2) :
    rV * (rV - 1) = w := by
  subst erV
  grind

/-- At constant current, the derivative of ln(a·uI) = ln(lam/(1 − lam)) with respect to ln J, written as 2·lam·d/dlam, equals 2/(1 − lam). -/
theorem log_log_sensitivity_of_steady_rise_to_current (lam : ℝ) (hlam : 0 < lam) (hne : 1 - lam ≠ 0) :
    2 * lam * deriv (fun lam ↦ log (lam / (1 - lam))) lam = 2 / (1 - lam) := by
  have hder : HasDerivAt (fun lam ↦ log (lam / (1 - lam))) _ lam :=
    ((hasDerivAt_id' _).fun_div ((hasDerivAt_id' _).const_sub 1) hne).log (by positivity)
  rw [hder.deriv]
  field_simp
  ring

end ElectrothermalBalanceOfASelfHeated
